import Mathlib

/-!
# Capture of silicon self-interstitials by carbon: saturation front and exposure

Self-interstitials with diffusivity D diffuse in one dimension into a silicon layer whose entrance is held at free concentration c0 from time t = 0. Immobile carbon offers n irreversible capture sites per volume (carbon concentration times sites per atom), all initially empty. Storage of free interstitials is neglected (c0 ≪ n).

For fast capture, the sites are full up to the front depth xq = √(2·D·c0·t/n). Behind the front the free concentration falls linearly from c0 to zero, giving the flux D·c0/xq.

For finite-rate capture, each empty site captures at rate k·C, where C is the local free concentration and k the rate coefficient. The exposure th is the time integral of C at a given depth x. The fraction of filled sites is then 1 − exp(−k·th), and D·∂²th/∂x² = n·(1 − exp(−k·th)).
-/

open Real

namespace CaptureOfSiliconSelfInterstitialsBy

/-- For positive t, D, c0 and n, the front depth xq = √(2·D·c0·t/n) satisfies the balance at the front: the site concentration n times the front speed equals the flux D·c0/xq of the linear profile. -/
theorem sqrt_front_satisfies_flux_balance (t D c0 n xq : ℝ) (ht : 0 < t) (hD : 0 < D) (hc0 : 0 < c0) (hn : 0 < n)
    (exq : xq = √(2 * D * c0 * t / n)) :
    n * deriv (fun t ↦ √(2 * D * c0 * t / n)) t = D * c0 / xq := by
  subst exq
  have hder : HasDerivAt (fun t ↦ √(2 * D * c0 * t / n)) _ t :=
    (((hasDerivAt_id' _).const_mul (2 * D * c0)).div_const n).sqrt (by positivity)
  rw [hder.deriv]
  field_simp

/-- For positive k and th, the derivative of th − (1 − exp(−k·th))/k with respect to the exposure th equals 1 − exp(−k·th), the fraction of filled sites. -/
theorem antiderivative_of_filled_site_fraction (k th : ℝ) (hk : 0 < k) (hth : 0 < th) :
    deriv (fun th ↦ th - (1 - exp ((-k) * th)) / k) th = 1 - exp ((-k) * th) := by
  have hder : HasDerivAt (fun th ↦ th - (1 - exp ((-k) * th)) / k) _ th :=
    (hasDerivAt_id' _).fun_sub ((((hasDerivAt_id' _).const_mul (-k)).exp.const_sub 1).div_const k)
  rw [hder.deriv]
  field_simp

end CaptureOfSiliconSelfInterstitialsBy
